import Mathlib

/-!
# Coupled-cluster energy derivatives for beryllium in a 2s2p model

Beryllium is modelled by two electrons in orbitals s, p₁, p₂, p₃, with an inert 1s shell, equal direct Coulomb integrals and no p–p exchange. The one-electron gap is ep > 0; the s–p exchange integral is kk > 0.

At zero field the s² reference couples to one double excitation with matrix element vs = √3·kk. The coupled-cluster Lagrangian is L = vs·ts + ls·(vs + 2·ep·ts − vs·ts²). With Ws = √(ep² + 3·kk²), the lower root has energy ep − Ws, amplitude ts = (ep − Ws)/vs and Λ multiplier ls = −vs/(2·Ws); these are taken as given.

A field along axis 3 adds the one-electron s–p₃ matrix element −xx, where xx > 0 is an energy. Rotating s into s·cos(th) + p₃·sin(th) gives a reference energy whose derivative with respect to the angle th is taken as f = 2·ep·sin(2·th) + 2·kk·sin(4·th) − 4·xx·cos(2·th).
-/

open Real

namespace CoupledClusterEnergyDerivativesForBeryllium

/-- At zero field, twice the product of the multiplier and the amplitude, which is the expression for ∂L/∂ep, equals 1 − ep/Ws. -/
theorem twice_multiplier_times_amplitude_eq (ep kk Ws vs ls ts : ℝ) (hep : 0 < ep) (hkk : 0 < kk) (eWs : Ws = √(ep ^ 2 + 3 * kk ^ 2))
    (evs : vs = √3 * kk) (els : ls = (-vs) / (2 * Ws)) (ets : ts = (ep - Ws) / vs) :
    2 * ls * ts = 1 - ep / Ws := by
  subst ets els evs eWs
  field_simp
  ring

/-- The derivative of the orbital gradient f with respect to the rotation angle th, the orbital Hessian, is 4·ep·cos(2·th) + 8·kk·cos(4·th) + 8·xx·sin(2·th). -/
theorem orbital_gradient_deriv_angle (ep kk xx th : ℝ) (hep : 0 < ep) (hkk : 0 < kk) (hxx : 0 < xx) :
    deriv (fun th ↦ 2 * ep * sin (2 * th) + 2 * kk * sin (4 * th) - 4 * xx * cos (2 * th)) th = 4 * ep * cos (2 * th) + 8 * kk * cos (4 * th) + 8 * xx * sin (2 * th) := by
  have hder : HasDerivAt (fun th ↦ 2 * ep * sin (2 * th) + 2 * kk * sin (4 * th) - 4 * xx * cos (2 * th)) _ th :=
    ((((hasDerivAt_id' _).const_mul 2).sin.const_mul (2 * ep)).fun_add (((hasDerivAt_id' _).const_mul 4).sin.const_mul (2 * kk))).fun_sub (((hasDerivAt_id' _).const_mul 2).cos.const_mul (4 * xx))
  rw [hder.deriv]
  ring

/-- At fixed rotation angle th, the derivative of the orbital gradient f with respect to the field parameter xx is −4·cos(2·th). -/
theorem orbital_gradient_deriv_field (ep kk xx th : ℝ) (hep : 0 < ep) (hkk : 0 < kk) (hxx : 0 < xx) :
    deriv (fun xx ↦ 2 * ep * sin (2 * th) + 2 * kk * sin (4 * th) - 4 * xx * cos (2 * th)) xx = (-4) * cos (2 * th) := by
  have hder : HasDerivAt (fun xx ↦ 2 * ep * sin (2 * th) + 2 * kk * sin (4 * th) - 4 * xx * cos (2 * th)) _ xx :=
    (((hasDerivAt_id' _).const_mul 4).mul_const (cos (2 * th))).const_sub (2 * ep * sin (2 * th) + 2 * kk * sin (4 * th))
  rw [hder.deriv]
  ring

end CoupledClusterEnergyDerivativesForBeryllium
